import Mathlib

/-!
# Acid survival in a chemically amplified resist with site depletion

Acid (initial density H₀) cleaves protected sites (initial density M₀) at rate r per acid times the fraction of sites left. Each cleavage independently traps the acid with probability q; there is no other loss. Throughout, w = H₀/(qM₀) is the ratio of site demand to supply.

In the derivative theorems, y = qrt is the scaled bake time t. In a large well-mixed pool, the surviving acid fraction h obeys dh/dy = −h(1−w+wh), with h(0) = 1. The mean number of cleavages per acid, (1−h)/q, has the first-order depletion correction −(w/q)f(y), where f(y) = exp(−y)(y−1+exp(−y)).

In the last theorem, y is instead the number of acids sharing a closed cell, and qs is q. The number X of trappings among outcomes drawn in advance for all the cell's sites has mean y/w and variance y(1−qs)/w. Acid survives a completed bake only if X < y.
-/

open Real

namespace AcidSurvivalInAChemicallyAmplified

/-- The function f(y) = exp(−y)(y − 1 + exp(−y)), which gives the time dependence of the first-order correction to the mean cleavage count, has derivative exp(−y)(2 − y − 2exp(−y)) for y > 0. -/
theorem deriv_first_order_correction_shape (y : ℝ) (hy : 0 < y) :
    deriv (fun y ↦ exp (-y) * (y - 1 + exp (-y))) y = exp (-y) * (2 - y - 2 * exp (-y)) := by
  have hder : HasDerivAt (fun y ↦ exp (-y) * (y - 1 + exp (-y))) _ y :=
    (hasDerivAt_id' _).fun_neg.exp.fun_mul (((hasDerivAt_id' _).sub_const 1).fun_add (hasDerivAt_id' _).fun_neg.exp)
  rw [hder.deriv]
  ring

/-- For w ≠ 1, the reciprocal surviving fraction u = (exp((1 − w)y) − w)/(1 − w) satisfies the linear equation du/dy = (1 − w)u + w. -/
theorem reciprocal_survival_satisfies_linear_equation (w y : ℝ) (hw : 0 < w) (hy : 0 < y) (hne : 1 - w ≠ 0) :
    deriv (fun y ↦ (exp ((1 - w) * y) - w) / (1 - w)) y = (1 - w) * ((exp ((1 - w) * y) - w) / (1 - w)) + w := by
  have hder : HasDerivAt (fun y ↦ (exp ((1 - w) * y) - w) / (1 - w)) _ y :=
    (((hasDerivAt_id' _).const_mul (1 - w)).exp.sub_const w).div_const (1 - w)
  rw [hder.deriv]
  field_simp
  ring

/-- Where its denominator is nonzero, the surviving fraction h = (1 − w)/(exp((1 − w)y) − w) satisfies the shared-pool rate equation dh/dy = −h(1 − w + wh). -/
theorem survival_satisfies_shared_pool_equation (w y : ℝ) (hw : 0 < w) (hy : 0 < y) (hne : exp ((1 - w) * y) - w ≠ 0) :
    deriv (fun y ↦ (1 - w) / (exp ((1 - w) * y) - w)) y = (-((1 - w) / (exp ((1 - w) * y) - w))) * (1 - w + w * (1 - w) / (exp ((1 - w) * y) - w)) := by
  have hder : HasDerivAt (fun y ↦ (1 - w) / (exp ((1 - w) * y) - w)) _ y :=
    (hasDerivAt_const _ (1 - w)).fun_div (((hasDerivAt_id' _).const_mul (1 - w)).exp.sub_const w) hne
  rw [hder.deriv]
  field_simp
  ring

/-- For y > 0, the surviving fraction h = 1/(1 + y) satisfies dh/dy = −h². This is the shared-pool rate equation at w = 1, where the demand for sites equals the supply. -/
theorem survival_satisfies_equation_at_balanced_supply (y : ℝ) (hy : 0 < y) :
    deriv (fun y ↦ 1 / (1 + y)) y = -(1 / (1 + y)) ^ 2 := by
  have hder : HasDerivAt (fun y ↦ 1 / (1 + y)) _ y :=
    (hasDerivAt_const _ 1).fun_div ((hasDerivAt_id' _).const_add 1) (by positivity)
  rw [hder.deriv]
  field_simp
  ring

/-- For y acids in a closed cell and w ≠ 1, the variance y(1 − qs)/w of the trapping count, divided by the square of the difference y(1 − w)/w between its mean and y, equals (1 − qs)w/(y(1 − w)²). -/
theorem chebyshev_ratio_for_trapping_count (qs w y : ℝ) (hqs : 0 < qs) (hw : 0 < w) (hy : 0 < y) (hne : (y * (1 - w) / w) ^ 2 ≠ 0)
    (hne1 : y * (1 - w) ^ 2 ≠ 0) :
    y * (1 - qs) / w / (y * (1 - w) / w) ^ 2 = (1 - qs) * w / (y * (1 - w) ^ 2) := by
  field_simp

end AcidSurvivalInAChemicallyAmplified
